import Mathlib

/-!
# Derivative of the pair-amplitude function of a two-dimensional pₓ − ip_y superfluid

Identical fermions of mass m in a plane are paired at zero temperature, in mean-field theory, with single-particle energy ξ = ħ²k²/(2m) − μ and pairing function Δ = λ(kₓ − ik_y), λ > 0. The units are k₀ = 2mλ/ħ² and E₀ = λk₀. In the theorems, ss = (k/k₀)² is the squared scaled wave number and nur = μ/E₀ is the scaled chemical potential. Then ξ/E₀ = ss − nur, and the quasiparticle energy divided by E₀ is ε = √((ss − nur)² + ss). In the ground state, the ratio of the amplitudes for the pair (k, −k) to be occupied and empty is g = −f·exp(−iθ)/√ss, where θ is the polar angle of the wave vector and f = ε − ss + nur. The theorems give the derivative of f with respect to ss at fixed nur.
-/

open Real

namespace DerivativeOfThePairAmplitudeFunction

/-- For ss > 0 and ε ≠ 0, the derivative of f = ε − ss + nur with respect to ss equals (ss + 1/2 − nur)/ε − 1. -/
theorem pair_amplitude_function_deriv (ss nur : ℝ) (hss : 0 < ss) (hne : √((ss - nur) ^ 2 + ss) ≠ 0) :
    deriv (fun ss ↦ √((ss - nur) ^ 2 + ss) - ss + nur) ss = (ss + 1 / 2 - nur) / √((ss - nur) ^ 2 + ss) - 1 := by
  have hder : HasDerivAt (fun ss ↦ √((ss - nur) ^ 2 + ss) - ss + nur) _ ss :=
    ((((((hasDerivAt_id' _).sub_const nur).fun_pow 2).fun_add (hasDerivAt_id' _)).sqrt (by positivity)).fun_sub (hasDerivAt_id' _)).add_const nur
  rw [hder.deriv]
  ring

/-- For ss > 0, the derivative of f = ε − ss + nur with respect to ss equals (1/4 − nur)/(ε·(ε + ss + 1/2 − nur)), provided this denominator is nonzero. -/
theorem pair_amplitude_function_deriv_as_single_fraction (ss nur : ℝ) (hss : 0 < ss)
    (hne : √((ss - nur) ^ 2 + ss) * (√((ss - nur) ^ 2 + ss) + ss + 1 / 2 - nur) ≠ 0) :
    deriv (fun ss ↦ √((ss - nur) ^ 2 + ss) - ss + nur) ss = (1 / 4 - nur) / (√((ss - nur) ^ 2 + ss) * (√((ss - nur) ^ 2 + ss) + ss + 1 / 2 - nur)) := by
  have hder : HasDerivAt (fun ss ↦ √((ss - nur) ^ 2 + ss) - ss + nur) _ ss :=
    ((((((hasDerivAt_id' _).sub_const nur).fun_pow 2).fun_add (hasDerivAt_id' _)).sqrt (by positivity)).fun_sub (hasDerivAt_id' _)).add_const nur
  rw [hder.deriv]
  grind

end DerivativeOfThePairAmplitudeFunction
